import Mathlib

/-!
# Overlap and mean square of a conserved quantity in the Mazur bound for a free symmetric top

A classical torque-free symmetric top is in canonical equilibrium at temperature T, with transverse moment of inertia I and axial moment I₃. The body components of its angular momentum are independent centred Gaussians: each transverse one has variance a = I k_BT, and the axial one, K, has variance b = I₃ k_BT. The laboratory component J_z and K are conserved.

The Mazur bound on the long-time averaged autocorrelation of the angular velocity component ω_z sums ⟨ω_z Q⟩²/⟨Q²⟩ over orthogonal conserved quantities Q. Take Q₁ = J_z and Q₂ = (K² − κ)J_z, where κ = ⟨K²J_z²⟩/⟨J_z²⟩ = b(2a + 3b)/(2a + b) makes them orthogonal.

The theorems are algebraic steps that take these averages as given:
⟨ω_z J_z⟩ = k_BT,
⟨ω_z K²J_z⟩ = 5b k_BT/3,
⟨J_z²⟩ = (2a + b)/3,
⟨K²J_z²⟩ = b(2a + 3b)/3,
⟨K⁴J_z²⟩ = b²(2a + 5b).
-/

open Real

namespace OverlapAndMeanSquareOfA

/-- For positive variances a and b, the expression 5b/3 − κ for the overlap ⟨ω_z Q₂⟩ divided by k_BT equals 4b(a − b)/(3(2a + b)). -/
theorem angular_velocity_overlap_with_q2_closed_form (a b : ℝ) (ha : 0 < a) (hb : 0 < b) :
    5 * b / 3 - b * (2 * a + 3 * b) / (2 * a + b) = 4 * b * (a - b) / (3 * (2 * a + b)) := by
  field_simp
  ring

/-- For positive variances a and b, the expression ⟨K⁴J_z²⟩ − ⟨K²J_z²⟩²/⟨J_z²⟩ for the mean square ⟨Q₂²⟩, with the given averages inserted, equals 2b²(4a² + 12ab + 3b²)/(3(2a + b)). -/
theorem q2_mean_square_closed_form (a b : ℝ) (ha : 0 < a) (hb : 0 < b) :
    b ^ 2 * (2 * a + 5 * b) - (b * (2 * a + 3 * b) / 3) ^ 2 / ((2 * a + b) / 3) = 2 * b ^ 2 * (4 * a ^ 2 + 12 * a * b + 3 * b ^ 2) / (3 * (2 * a + b)) := by
  field_simp
  ring

end OverlapAndMeanSquareOfA
